import Mathlib

/-!
# Core polarisation of a model ten-electron ion: oscillator strength and softening of the dipole resonance

A ten-electron ion such as Na⁺ or Si⁴⁺ is treated in the undamped random-phase approximation, in atomic units, keeping one excitation 2p → d. The radial functions are assumed proportional to r²·exp(−z·r) and r³·exp(−z·r), so z is the orbital exponent, an inverse length. The model gap is z²/3 and the bare static polarisability is 60/z⁴.

The direct and exchange Coulomb interactions enter through the dimensionless couplings g₊ = zp/z and g₋ = −zm/z, where zp and zm are positive constants (about 0.301 and 0.851). The theorems take as given the resulting static polarisability α(0) = (60/z⁴)/(1 + zp/z) and squared resonance frequency Ω² = z²(z + zp)(z − zm)/9. The oscillator strength is α(0)·Ω². The variable u = z − zm measures the distance from the threshold where Ω vanishes; for small positive u, the leading term of Ω is (zm/3)·√((zp + zm)·u).
-/

open Real

namespace CorePolarisationOfAModelTen

/-- For positive z, zp and zm, the oscillator strength α(0)·Ω² equals (20/3)(1 − zm/z), that is (20/3)(1 + g₋). -/
theorem oscillator_strength_closed_form (z zp zm : ℝ) (hz : 0 < z) (hzp : 0 < zp) (hzm : 0 < zm) :
    60 / z ^ 4 / (1 + zp / z) * z ^ 2 * (z + zp) * (z - zm) / 9 = 20 * (1 - zm / z) / 3 := by
  field_simp
  ring

/-- For positive zp and zm, the factor (zm + u)·√(zm + u + zp)/(zm·√(zm + zp)), which multiplies the leading square-root term of Ω near threshold, has derivative 1/zm + 1/(2(zp + zm)) with respect to u at u = 0. -/
theorem resonance_first_correction_coefficient_near_threshold (zp zm : ℝ) (hzp : 0 < zp) (hzm : 0 < zm) :
    deriv (fun u ↦ (zm + u) * √(zm + u + zp) / (zm * √(zm + zp))) 0 = 1 / zm + 1 / (2 * (zp + zm)) := by
  have hder : HasDerivAt (fun u ↦ (zm + u) * √(zm + u + zp) / (zm * √(zm + zp))) _ 0 :=
    (((hasDerivAt_id' _).const_add zm).fun_mul ((((hasDerivAt_id' _).const_add zm).add_const zp).sqrt (by positivity))).div_const (zm * √(zm + zp))
  rw [hder.deriv]
  grind

end CorePolarisationOfAModelTen
